import Mathlib

/-!
# Focusing by a pixel microlens: Fresnel phase, Airy argument and Fresnel number

A monochromatic plane wave of vacuum wavelength ls falls along the axis onto a thin, aberration-free circular microlens. Its diameter is the pixel pitch ps, so its radius is ps/2. The lens focuses onto silicon through a homogeneous, lossless stack of height zs and refractive index ns, in which the wavenumber is ks = 2π·ns/ls. Propagation is scalar and paraxial.

A point in the lens plane lies at distance rho from the axis, a point on the silicon at distance rs, and ph is the angle between their transverse position vectors. Their squared transverse separation is s² = rs² + rho² − 2·rs·rho·cos ph. In the Fresnel integral, propagation contributes the phase ks·s²/(2·zs) and the lens the phase −ks·rho²/(2·zs). The resulting Airy intensity is proportional to (πN)²·[2J₁(v)/v]², with v = ks·(ps/2)·rs/zs and Fresnel number N = ns·ps²/(4·ls·zs). The theorems are algebraic steps, with all variables taken positive.
-/

open Real

namespace FocusingByAPixelMicrolensFresnel

/-- In the sum of the paraxial propagation phase and the lens phase, the term in rho² cancels, leaving ks·rs²/(2·zs) − ks·rs·rho·cos(ph)/zs. -/
theorem quadratic_pupil_phase_cancels_in_focal_plane (ks zs rs rho ph : ℝ) (hks : 0 < ks) (hzs : 0 < zs) (hrs : 0 < rs) (hrho : 0 < rho)
    (hph : 0 < ph) :
    ks / (2 * zs) * (rs ^ 2 + rho ^ 2 - 2 * rs * rho * cos ph - rho ^ 2) = ks * rs ^ 2 / (2 * zs) - ks * rs * rho * cos ph / zs := by
  ring

/-- With wavenumber 2π·ns/ls and lens radius ps/2, the argument v of the Airy pattern equals π·ns·ps·rs/(ls·zs). -/
theorem airy_argument_in_terms_of_pitch (zs rs ls ns ps : ℝ) (hzs : 0 < zs) (hrs : 0 < rs) (hls : 0 < ls) (hns : 0 < ns)
    (hps : 0 < ps) :
    2 * π * ns / ls * (ps / 2) * rs / zs = π * ns * ps * rs / (ls * zs) := by
  ring

/-- The wavenumber times the squared lens radius, divided by twice the stack height, equals π·ns·ps²/(4·ls·zs), which is π times the Fresnel number. -/
theorem focal_amplitude_factor_eq_pi_mul_fresnel_number (zs ls ns ps : ℝ) (hzs : 0 < zs) (hls : 0 < ls) (hns : 0 < ns) (hps : 0 < ps) :
    2 * π * ns / ls * (ps / 2) ^ 2 / (2 * zs) = π * ns * ps ^ 2 / (4 * ls * zs) := by
  ring

end FocusingByAPixelMicrolensFresnel
